import Mathlib

/-!
# Particle–particle ladder correlation energy of H₂: distant atoms and the Hubbard dimer

Minimal-basis H₂ has two electrons in two orbitals, with a closed-shell Hartree–Fock reference (atomic units). Its particle–particle random-phase (ladder) correlation energy is taken as (√(S² − 4B²) − S)/2, with pair excitation energy S and pair coupling B.

For distant atoms at separation R, terms decaying as Gaussians in R are dropped. Then u is the one-centre Coulomb integral (11|11), v = 1/R is the two-centre Coulomb integral (11|22), S = u + 3v and B = (u − v)/2. Efar is the ladder correlation energy, assumed in closed form; the configuration-interaction correlation energy is −(u − v)/2.

For the half-filled Hubbard dimer, −t is the hopping integral, u the on-site repulsion, S = 4t + u and B = u/2. Ehub denotes the closed form (√(16t² + 8tu) − 4t − u)/2. The parameters u, v and t are positive.
-/

open Real

namespace ParticleParticleLadderCorrelationEnergyOf

/-- For distant atoms, the ladder correlation energy Efar = √(2v(u + v)) − (u + 3v)/2 minus the configuration-interaction correlation energy −(u − v)/2 equals √(2v(u + v)) − 2v. -/
theorem ladder_minus_ci_energy_for_distant_atoms (u v Efar : ℝ) (hu : 0 < u) (hv : 0 < v)
    (eEfar : Efar = √(2 * v * (u + v)) - (u + 3 * v) / 2) :
    Efar + (u - v) / 2 = √(2 * v * (u + v)) - 2 * v := by
  subst eEfar
  ring

/-- With the Hubbard dimer values S = 4t + u and B = u/2, the two-level ladder correlation energy (√(S² − 4B²) − S)/2 equals Ehub = (√(16t² + 8tu) − 4t − u)/2. -/
theorem hubbard_dimer_ladder_energy_closed_form (t u Ehub : ℝ) (ht : 0 < t) (hu : 0 < u)
    (eEhub : Ehub = (√(16 * t ^ 2 + 8 * t * u) - 4 * t - u) / 2) :
    (√((4 * t + u) ^ 2 - 4 * (u / 2) ^ 2) - (4 * t + u)) / 2 = Ehub := by
  subst eEhub
  ring

end ParticleParticleLadderCorrelationEnergyOf
